import Mathlib

/-!
# Elastic energy and nucleation barrier of a misfitting spherical precipitate

A coherent spherical precipitate sits in an infinite matrix that is stress-free far away. Elasticity is linear and isotropic, and the interface energy per area, gs, is isotropic and independent of misfit. The precipitate's stress-free linear strain relative to the matrix is es, here positive. Rs is the sphere's radius, cs the outward displacement of its interface divided by Rs, and us the radial displacement in the matrix at distance rs from the centre. Ks is the bulk modulus of the precipitate, ms the shear modulus of the matrix, and cmin the value of cs that minimises the stored elastic energy. Where both phases have equal moduli, ms is their common shear modulus and nus their Poisson's ratio. Ds is the chemical driving force minus the stored elastic energy, both per nucleus volume, and is positive.
-/

open Real

namespace ElasticEnergyAndNucleationBarrierOf

/-- The radial displacement cs·Rs³/rs² in the matrix has zero divergence, so it causes no volume change there. -/
theorem matrix_displacement_has_zero_divergence (cs rs Rs us : ℝ) (hcs : 0 < cs) (hrs : 0 < rs) (hRs : 0 < Rs)
    (eus : us = cs * Rs ^ 3 / rs ^ 2) :
    deriv (fun rs ↦ cs * Rs ^ 3 / rs ^ 2) rs + 2 * us / rs = 0 := by
  subst eus
  have hder : HasDerivAt (fun rs ↦ cs * Rs ^ 3 / rs ^ 2) _ rs :=
    (hasDerivAt_const _ (cs * Rs ^ 3)).fun_div ((hasDerivAt_id' _).fun_pow 2) (by positivity)
  rw [hder.deriv]
  field_simp
  ring

/-- With the interface displacement ratio equal to cmin, the elastic energies of precipitate and matrix, per precipitate volume, add up to 18·ms·Ks·es²/(3·Ks + 4·ms). -/
theorem elastic_energy_at_cmin (Ks ms es cmin : ℝ) (hKs : 0 < Ks) (hms : 0 < ms) (hes : 0 < es)
    (ecmin : cmin = 3 * Ks * es / (3 * Ks + 4 * ms)) :
    9 * Ks * (es - cmin) ^ 2 / 2 + 6 * ms * cmin ^ 2 = 18 * ms * Ks * es ^ 2 / (3 * Ks + 4 * ms) := by
  subst ecmin
  field_simp
  ring

/-- When the bulk modulus is written in terms of the common shear modulus and Poisson's ratio, the stored elastic energy per precipitate volume becomes 2·ms·es²·(1 + nus)/(1 − nus). -/
theorem elastic_energy_for_equal_moduli (ms es nus : ℝ) (hms : 0 < ms) (hes : 0 < es) (hnus : 0 < nus)
    (hne : 3 * (2 * ms * (1 + nus) / (3 * (1 - 2 * nus))) + 4 * ms ≠ 0)
    (hne1 : 3 * (1 - 2 * nus) ≠ 0) (hne2 : 1 - nus ≠ 0) :
    18 * ms * (2 * ms * (1 + nus) / (3 * (1 - 2 * nus))) * es ^ 2 / (3 * (2 * ms * (1 + nus) / (3 * (1 - 2 * nus))) + 4 * ms) = 2 * ms * es ^ 2 * (1 + nus) / (1 - nus) := by
  grind

/-- At the critical radius 2·gs/Ds, the work of forming a spherical nucleus is 16π·gs³/(3·Ds²). -/
theorem nucleation_work_at_critical_radius (gs Ds : ℝ) (hgs : 0 < gs) (hDs : 0 < Ds) :
    4 * π * (2 * gs / Ds) ^ 2 * gs - 4 * π * (2 * gs / Ds) ^ 3 * Ds / 3 = 16 * π * gs ^ 3 / (3 * Ds ^ 2) := by
  field_simp
  ring

end ElasticEnergyAndNucleationBarrierOf
